import Mathlib

/-!
# Image charges at a flat dielectric surface

A point charge q sits in vacuum at height hh above the flat surface of a sample that fills the half-space below and has real, positive relative permittivity ep. The treatment is electrostatic. rho is the horizontal distance from the vertical line through the charge, and zz is the height above the surface, which lies at zz = 0. With β = (ep − 1)/(ep + 1), the potential above the surface is taken as that of q together with an image charge −βq at height −hh. The potential below is taken as that of a single charge (1 − β)q at the position of q. Both potentials are written in units of q/(4πε₀), where ε₀ is the vacuum permittivity.
-/

open Real

namespace ImageChargesAtAFlatDielectric

/-- At the surface, the potential of the charge and its image equals the potential used for the field inside the sample. -/
theorem image_potential_continuous_at_surface (rho hh ep : ℝ) (hrho : 0 < rho) (hhh : 0 < hh) (hep : 0 < ep)
    (hne : √(rho ^ 2 + (0 - hh) ^ 2) ≠ 0) (hne1 : √(rho ^ 2 + (0 + hh) ^ 2) ≠ 0) :
    1 / √(rho ^ 2 + (0 - hh) ^ 2) - (ep - 1) / (ep + 1) / √(rho ^ 2 + (0 + hh) ^ 2) = (1 - (ep - 1) / (ep + 1)) / √(rho ^ 2 + (0 - hh) ^ 2) := by
  ring

/-- At the surface, the derivative with respect to height of the potential used above equals ep times that of the potential used below. The normal component of the electric displacement is therefore continuous. -/
theorem image_normal_displacement_continuous_at_surface (rho hh ep : ℝ) (hrho : 0 < rho) (hhh : 0 < hh) (hep : 0 < ep)
    (hne : √(rho ^ 2 + (0 - hh) ^ 2) ≠ 0) (hne1 : √(rho ^ 2 + (0 + hh) ^ 2) ≠ 0) :
    deriv (fun zz ↦ 1 / √(rho ^ 2 + (zz - hh) ^ 2) - (ep - 1) / (ep + 1) / √(rho ^ 2 + (zz + hh) ^ 2)) 0 = ep * deriv (fun zz ↦ (1 - (ep - 1) / (ep + 1)) / √(rho ^ 2 + (zz - hh) ^ 2)) 0 := by
  have hder1 : HasDerivAt (fun zz ↦ 1 / √(rho ^ 2 + (zz - hh) ^ 2) - (ep - 1) / (ep + 1) / √(rho ^ 2 + (zz + hh) ^ 2)) _ 0 :=
    ((hasDerivAt_const _ 1).fun_div (((((hasDerivAt_id' _).sub_const hh).fun_pow 2).const_add (rho ^ 2)).sqrt (by positivity)) (by positivity)).fun_sub ((hasDerivAt_const _ ((ep - 1) / (ep + 1))).fun_div (((((hasDerivAt_id' _).add_const hh).fun_pow 2).const_add (rho ^ 2)).sqrt (by positivity)) (by positivity))
  have hder2 : HasDerivAt (fun zz ↦ (1 - (ep - 1) / (ep + 1)) / √(rho ^ 2 + (zz - hh) ^ 2)) _ 0 :=
    (hasDerivAt_const _ (1 - (ep - 1) / (ep + 1))).fun_div (((((hasDerivAt_id' _).sub_const hh).fun_pow 2).const_add (rho ^ 2)).sqrt (by positivity)) (by positivity)
  rw [hder1.deriv, hder2.deriv]
  field_simp
  ring

end ImageChargesAtAFlatDielectric
